import Mathlib

/-!
# Static capture of electrons by acid generators

An absorbed photon leaves immobile thermalised electrons in a film containing point-like acid generators of number density cs. An electron makes one acid molecule if any generator lies within the capture radius Rs, that is, inside its capture sphere of volume 4π·Rs³/3. Protons are available and depletion of generators is neglected. For generators placed at random, independently of the electrons, Poisson statistics gives exp(−4π·cs·r³/3) as the probability that a sphere of radius r around an electron is empty, so that the nearest generator is farther away than r. The capture probability is then 1 − exp(−4π·Rs³·cs/3). These expressions are taken as given. The dimensionless loading is cs times the capture volume. For comparison, generators may instead sit on a simple cubic lattice, one per cell, where spheres of radius Rs around neighbouring generators just touch at spacing 2·Rs.
-/

open Real

namespace StaticCaptureOfElectronsByAcid

/-- For positive r and cs, minus the derivative with respect to r of the empty-sphere probability exp(−4π·cs·r³/3) equals 4π·cs·r²·exp(−4π·cs·r³/3). This is the probability density of the distance to the nearest generator. -/
theorem nearest_generator_distance_density (r cs : ℝ) (hr : 0 < r) (hcs : 0 < cs) :
    -deriv (fun r ↦ exp ((-4) * π * cs * r ^ 3 / 3)) r = 4 * π * cs * r ^ 2 * exp ((-4) * π * cs * r ^ 3 / 3) := by
  have hder : HasDerivAt (fun r ↦ exp ((-4) * π * cs * r ^ 3 / 3)) _ r :=
    ((((hasDerivAt_id' _).fun_pow 3).const_mul ((-4) * π * cs)).div_const 3).exp
  rw [hder.deriv]
  ring

/-- For positive cs and Rs, the derivative of the capture probability with respect to the generator density cs equals the capture volume 4π·Rs³/3 times the probability exp(−4π·Rs³·cs/3) that the capture sphere is empty. -/
theorem capture_probability_slope_in_generator_density (cs Rs : ℝ) (hcs : 0 < cs) (hRs : 0 < Rs) :
    deriv (fun cs ↦ 1 - exp ((-4) * π * Rs ^ 3 * cs / 3)) cs = 4 * π * Rs ^ 3 / 3 * exp ((-4) * π * Rs ^ 3 * cs / 3) := by
  have hder : HasDerivAt (fun cs ↦ 1 - exp ((-4) * π * Rs ^ 3 * cs / 3)) _ cs :=
    (((hasDerivAt_id' _).const_mul ((-4) * π * Rs ^ 3)).div_const 3).exp.const_sub 1
  rw [hder.deriv]
  ring

/-- For positive Rs, the capture volume divided by the volume of a cube of edge 2·Rs is π/6. This is the dimensionless loading of a simple cubic lattice of generators with spacing 2·Rs. -/
theorem capture_volume_over_cubic_cell_eq_pi_div_six (Rs : ℝ) (hRs : 0 < Rs) :
    4 * π * Rs ^ 3 / 3 / (2 * Rs) ^ 3 = π / 6 := by
  field_simp
  ring

end StaticCaptureOfElectronsByAcid
